import Mathlib

/-!
# Optical Filling and Emptying of Traps in a GaN Diode

Light with photon energy below the band gap shines on the depletion region of a GaN p⁺-n diode that contains one type of trap. It lifts electrons from the traps to the conduction band, with cross-section sn, and from the valence band into the traps, with cross-section sp. Traps and light are taken as uniform; thermal emission and the recapture of freed carriers are neglected.

ph is the photon flux, ts the time since the light was switched on, and nt the trap density. f0 is the fraction of traps that hold an electron at the start, and focc is this fraction at time ts. sn2 = sn/2 and sp2 = sp + sn/2 are a second pair of cross-sections, and focc2 is the occupied fraction at time ts that they give when all traps start full.
-/

open Real

namespace OpticalFillingAndEmptyingOfTraps

/-- The exponential expression for the occupied fraction focc satisfies the rate equation: its derivative with respect to time ts is −sn·ph·focc + sp·ph·(1 − focc). -/
theorem trap_occupancy_satisfies_rate_equation (sn sp ph ts f0 focc : ℝ) (hsn : 0 < sn) (hsp : 0 < sp) (hph : 0 < ph) (hts : 0 < ts)
    (hf0 : 0 < f0)
    (efocc : focc = sp / (sn + sp) + (f0 - sp / (sn + sp)) * exp ((-(sn + sp)) * ph * ts)) :
    deriv (fun ts ↦ sp / (sn + sp) + (f0 - sp / (sn + sp)) * exp ((-(sn + sp)) * ph * ts)) ts = (-sn) * ph * focc + sp * ph * (1 - focc) := by
  subst efocc
  have hder : HasDerivAt (fun ts ↦ sp / (sn + sp) + (f0 - sp / (sn + sp)) * exp ((-(sn + sp)) * ph * ts)) _ ts :=
    (((hasDerivAt_id' _).const_mul ((-(sn + sp)) * ph)).exp.const_mul (f0 - sp / (sn + sp))).const_add (sp / (sn + sp))
  rw [hder.deriv]
  field_simp
  ring

/-- At time zero, the exponential expression for the occupied fraction equals the starting value f0. -/
theorem trap_occupancy_at_time_zero (sn sp ph f0 : ℝ) (hsn : 0 < sn) (hsp : 0 < sp) (hph : 0 < ph) (hf0 : 0 < f0) :
    sp / (sn + sp) + (f0 - sp / (sn + sp)) * exp ((-(sn + sp)) * ph * 0) = f0 := by
  norm_num

/-- When all traps start full, the density of traps without an electron at time ts is nt·sn/(sn + sp) · (1 − exp(−(sn + sp)·ph·ts)). -/
theorem emptied_trap_density_from_full_traps (sn sp ph ts nt : ℝ) (hsn : 0 < sn) (hsp : 0 < sp) (hph : 0 < ph) (hts : 0 < ts)
    (hnt : 0 < nt) :
    nt * (1 - (sp / (sn + sp) + (1 - sp / (sn + sp)) * exp ((-(sn + sp)) * ph * ts))) = nt * sn / (sn + sp) * (1 - exp ((-(sn + sp)) * ph * ts)) := by
  field_simp
  ring

/-- When all traps start full, the density of traps without an electron at time ts is the same for trap density nt with cross-sections sn and sp as for trap density 2·nt with cross-sections sn2 and sp2. -/
theorem emptied_trap_density_same_for_two_parameter_sets (sn sp ph ts nt sn2 sp2 focc2 : ℝ) (hsn : 0 < sn) (hsp : 0 < sp) (hph : 0 < ph)
    (hts : 0 < ts) (hnt : 0 < nt) (esn2 : sn2 = sn / 2) (esp2 : sp2 = sp + sn / 2)
    (efocc2 : focc2 = sp2 / (sn2 + sp2) + (1 - sp2 / (sn2 + sp2)) * exp ((-(sn2 + sp2)) * ph * ts)) :
    nt * (1 - (sp / (sn + sp) + (1 - sp / (sn + sp)) * exp ((-(sn + sp)) * ph * ts))) = 2 * nt * (1 - focc2) := by
  subst efocc2 esp2 esn2
  field_simp
  ring

end OpticalFillingAndEmptyingOfTraps
